import Mathlib

/-!
# Counting levels in a hard-walled region: the double-layer kernel and the sphere

A particle of mass m moves freely in a three-dimensional region, and its wave function vanishes on the smooth wall. At inverse temperature β its density matrix obeys a diffusion equation in t = ħ²β/2m. Wall reflections are described by a double-layer kernel: twice the derivative of the free Gaussian kernel with respect to its source point, along the inward normal. Here z and v are the coordinates of the observation point and the source point along that normal.

The smooth number of states with energy up to ħ²k²/2m, where k is the wave number and spin is not counted, is taken as given by the Balian–Bloch expansion Vk³/(6π²) − Sk²/(16π) + (k/(6π²))∮H dS. Here V is the volume, S the wall area and H the mean curvature. A sphere of radius r has V = 4πr³/3, S = 4πr² and ∮H dS = 4πr.
-/

open Real

namespace CountingLevelsInAHardWalled

/-- For positive z, v and t, twice the derivative of the Gaussian factor exp(−(z − v)²/(4t)) with respect to the source coordinate v equals (z − v)/t times that factor. -/
theorem twice_source_derivative_of_gaussian (z v t : ℝ) (hz : 0 < z) (hv : 0 < v) (ht : 0 < t) :
    2 * deriv (fun v ↦ exp ((-(z - v) ^ 2) / (4 * t))) v = (z - v) / t * exp ((-(z - v) ^ 2) / (4 * t)) := by
  have hder : HasDerivAt (fun v ↦ exp ((-(z - v) ^ 2) / (4 * t))) _ v :=
    ((((hasDerivAt_id' _).const_sub z).fun_pow 2).fun_neg.div_const (4 * t)).exp
  rw [hder.deriv]
  ring

/-- For a sphere of radius r, the volume, surface and curvature terms of the smooth level count add up to 2(kr)³/(9π) − (kr)²/4 + 2kr/(3π). -/
theorem balian_bloch_terms_for_sphere (k r : ℝ) (hk : 0 < k) (hr : 0 < r) :
    4 * π * r ^ 3 / 3 * k ^ 3 / (6 * π ^ 2) - 4 * π * r ^ 2 * k ^ 2 / (16 * π) + k * 4 * π * r / (6 * π ^ 2) = 2 * (k * r) ^ 3 / (9 * π) - (k * r) ^ 2 / 4 + 2 * k * r / (3 * π) := by
  field_simp
  ring

end CountingLevelsInAHardWalled
